import Mathlib

/-!
# Bending of germanium fins by liquid suction in a partly filled gap

Two equal, long germanium fins of height HH stand on a rigid base. They rise along [001] and run along [110]. Each is a linear elastic thin plate, clamped at the base, free at the tip, unstrained along its length and free of stress across its width. The cubic elastic constants C₁₁, C₁₂, C₄₄ are k11, k12, k44, and ez is the vertical strain. The strain across the width is then −k12·ez/Ĉ, with Ĉ = (k11 + k12)/2 + k44.

Liquid fills the gap to the height hh, with zero contact angle. Its pressure lies below the gas pressure by the uniform suction pp, taken as independent of hh. With BB the bending stiffness per unit length, the model gives the tip deflection towards the gap as pp·hh³·(4·HH − hh)/(24·BB). The fill fraction hh/HH is x. All variables are taken as positive.
-/

open Real

namespace BendingOfGermaniumFinsByLiquid

/-- With zero strain along the fin and the strain −k12·ez/Ĉ across its width, the elastic energy density of the cubic crystal equals E′·ez²/2, where E′ = k11 − k12²/Ĉ. -/
theorem elastic_energy_density_with_effective_modulus (ez k11 k12 k44 : ℝ) (hez : 0 < ez) (hk11 : 0 < k11) (hk12 : 0 < k12) (hk44 : 0 < k44) :
    k11 * (((-k12) * ez / ((k11 + k12) / 2 + k44)) ^ 2 / 2 + ez ^ 2) / 2 + k12 * (((-k12) * ez / ((k11 + k12) / 2 + k44)) ^ 2 / 4 + (-k12) * ez / ((k11 + k12) / 2 + k44) * ez) + k44 * ((-k12) * ez / ((k11 + k12) / 2 + k44)) ^ 2 / 2 = (k11 - k12 ^ 2 / ((k11 + k12) / 2 + k44)) * ez ^ 2 / 2 := by
  field_simp
  ring

/-- At fixed suction, the derivative of the tip deflection with respect to the fill height hh is pp·hh²·(3·HH − hh)/(6·BB). -/
theorem derivative_of_tip_deflection_in_fill_height (hh HH pp BB : ℝ) (hhh : 0 < hh) (hHH : 0 < HH) (hpp : 0 < pp) (hBB : 0 < BB) :
    deriv (fun hh ↦ pp * hh ^ 3 * (4 * HH - hh) / (24 * BB)) hh = pp * hh ^ 2 * (3 * HH - hh) / (6 * BB) := by
  have hder : HasDerivAt (fun hh ↦ pp * hh ^ 3 * (4 * HH - hh) / (24 * BB)) _ hh :=
    ((((hasDerivAt_id' _).fun_pow 3).const_mul pp).fun_mul ((hasDerivAt_id' _).const_sub (4 * HH))).div_const (24 * BB)
  rw [hder.deriv]
  ring

/-- At the fill height x·HH, the tip deflection is the product of the amplitude pp·HH⁴/(8·BB) and the shape factor x³·(4 − x)/3, which depends on the fill fraction alone. -/
theorem tip_deflection_eq_amplitude_times_shape (HH pp BB x : ℝ) (hHH : 0 < HH) (hpp : 0 < pp) (hBB : 0 < BB) (hx : 0 < x) :
    pp * (x * HH) ^ 3 * (4 * HH - x * HH) / (24 * BB) = pp * HH ^ 4 / (8 * BB) * x ^ 3 * (4 - x) / 3 := by
  ring

end BendingOfGermaniumFinsByLiquid
